import Mathlib

/-!
# Gap of the Hubbard dimer and vertex corrections to GW

Two electrons occupy two identical sites with hopping t > 0 and on-site repulsion U > 0; ħ = 1. The gap is E₃+E₁−2E₂, where E_N is the lowest N-electron energy; gex is its exact value, √(16t²+U²)−2t.

The following are taken as given. With frequency z measured from the chemical potential, the bonding and antibonding Hartree–Fock levels lie at −t and t. Correlation self-energies R/(z−t−h) (bonding) and R/(z+t+h) (antibonding) give the gap √((2t+h)²+4R)−h. The exact self-energy has h = 2t and R = U²/4. Second-order exchange contributes −(U²/4)/(z−3t) (bonding) and −(U²/4)/(z+3t) (antibonding).

In the antisymmetric charge channel at frequency nu, pb = 2t/(nu²−4t²) is the polarisation bubble of one spin, and 2·pb that of both. The exchange kernel −U/2 gives the vertex vert = 1/(1+(U/2)·2·pb) and the screened interaction Wk = U/(1−U·2·pb·vert).
-/

open Real

namespace GapOfTheHubbardDimerAnd

/-- For h = 2t and R = (U/2)², the one-pole gap formula √((2t+h)²+4R) − h equals the exact gap √(16t²+U²) − 2t. -/
theorem one_pole_gap_at_exact_parameters_eq_exact_gap (t U gex : ℝ) (ht : 0 < t) (hU : 0 < U) (egex : gex = √(16 * t ^ 2 + U ^ 2) - 2 * t) :
    √((2 * t + 2 * t) ^ 2 + 4 * (U / 2) ^ 2) - 2 * t = gex := by
  subst egex
  ring

/-- The second-order exchange self-energy of the antibonding orbital at z = t, minus that of the bonding orbital at z = −t, equals −U²/(8t). -/
theorem second_order_exchange_gap_shift (t U : ℝ) (ht : 0 < t) (hU : 0 < U) (hne : (-t) - 3 * t ≠ 0) :
    (-(U ^ 2 / 4)) / (t + 3 * t) + U ^ 2 / 4 / ((-t) - 3 * t) = (-U ^ 2) / (8 * t) := by
  ring

/-- With the exchange kernel, and for nonzero denominators, the screened interaction times the vertex equals U/(1 − U·pb), the interaction screened by the bubble of one spin only. -/
theorem screened_interaction_times_vertex_eq_one_spin_screening (t U nu pb vert Wk : ℝ) (ht : 0 < t) (hU : 0 < U) (hnu : 0 < nu)
    (hne : nu ^ 2 - 4 * t ^ 2 ≠ 0) (hne1 : 1 + U / 2 * 2 * pb ≠ 0)
    (hne2 : 1 - U * 2 * pb * vert ≠ 0) (hne3 : 1 - U * pb ≠ 0)
    (epb : pb = 2 * t / (nu ^ 2 - 4 * t ^ 2)) (evert : vert = 1 / (1 + U / 2 * 2 * pb))
    (eWk : Wk = U / (1 - U * 2 * pb * vert)) :
    Wk * vert = U / (1 - U * pb) := by
  subst eWk evert epb
  grind

/-- With the exchange kernel, and for nonzero denominators, the screened interaction without the extra vertex factor equals the bare U plus twice the one-spin screening term U²·pb/(1 − U·pb). -/
theorem screened_interaction_alone_has_doubled_screening_term (t U nu pb vert Wk : ℝ) (ht : 0 < t) (hU : 0 < U) (hnu : 0 < nu)
    (hne : nu ^ 2 - 4 * t ^ 2 ≠ 0) (hne1 : 1 + U / 2 * 2 * pb ≠ 0)
    (hne2 : 1 - U * 2 * pb * vert ≠ 0) (hne3 : 1 - U * pb ≠ 0)
    (epb : pb = 2 * t / (nu ^ 2 - 4 * t ^ 2)) (evert : vert = 1 / (1 + U / 2 * 2 * pb))
    (eWk : Wk = U / (1 - U * 2 * pb * vert)) :
    Wk = U + 2 * U ^ 2 * pb / (1 - U * pb) := by
  subst eWk evert epb
  grind

end GapOfTheHubbardDimerAnd
